import Mathlib

/-!
# Step-flow growth: terrace-width disorder and adatom attachment

Crystal growth proceeds by step flow on a staircase of straight, parallel steps. Material arrives uniformly and is built in only at steps.

In a periodic train of three terraces, u0, u1 and u2 are the deviations of successive terrace widths from their mean. Each terrace gives the fixed fraction p of its material to its uphill step and 1 − p to its downhill step. Rates of change are divided by the growth rate in monolayers per time.

In a stationary diffusion model of one terrace, with step motion neglected, w is the terrace width and z the distance from the uphill step. The lengths bL and bU are the adatom diffusion coefficient divided by the attachment coefficient at the uphill and the downhill step, respectively. The profile is the adatom density in excess of equilibrium, times the diffusion coefficient and divided by the arrival rate per area.
-/

open Real

namespace StepFlowGrowthTerraceWidthDisorder

/-- For three terraces in a periodic train, the sum of each width deviation times its rate of change equals −(2p − 1)/2 times the sum of the squared differences between neighbouring deviations. -/
theorem width_disorder_rate_eq_neighbour_differences (p u0 u1 u2 : ℝ) :
    u0 * (p * (u1 - u0) + (1 - p) * (u0 - u2)) + u1 * (p * (u2 - u1) + (1 - p) * (u1 - u0)) + u2 * (p * (u0 - u2) + (1 - p) * (u2 - u1)) = (-(2 * p - 1)) * ((u1 - u0) ^ 2 + (u2 - u1) ^ 2 + (u0 - u2) ^ 2) / 2 := by
  ring

/-- At the uphill step, the slope of the adatom profile equals the value of the profile there divided by bL. -/
theorem adatom_profile_satisfies_uphill_attachment_condition (w bL bU : ℝ) (hw : 0 < w) (hbL : 0 < bL) (hbU : 0 < bU) :
    deriv (fun z ↦ w * ((bU + w / 2) / (w + bL + bU)) * bL + w * ((bU + w / 2) / (w + bL + bU)) * z - z ^ 2 / 2) 0 = (w * ((bU + w / 2) / (w + bL + bU)) * bL + w * ((bU + w / 2) / (w + bL + bU)) * 0 - 0 ^ 2 / 2) / bL := by
  have hder : HasDerivAt (fun z ↦ w * ((bU + w / 2) / (w + bL + bU)) * bL + w * ((bU + w / 2) / (w + bL + bU)) * z - z ^ 2 / 2) _ 0 :=
    (((hasDerivAt_id' _).const_mul (w * ((bU + w / 2) / (w + bL + bU)))).const_add (w * ((bU + w / 2) / (w + bL + bU)) * bL)).fun_sub (((hasDerivAt_id' _).fun_pow 2).div_const 2)
  rw [hder.deriv]
  field_simp
  ring

/-- At the downhill step, the negative slope of the adatom profile equals the value of the profile there divided by bU. -/
theorem adatom_profile_satisfies_downhill_attachment_condition (w bL bU : ℝ) (hw : 0 < w) (hbL : 0 < bL) (hbU : 0 < bU) :
    -deriv (fun z ↦ w * ((bU + w / 2) / (w + bL + bU)) * bL + w * ((bU + w / 2) / (w + bL + bU)) * z - z ^ 2 / 2) w = (w * ((bU + w / 2) / (w + bL + bU)) * bL + w * ((bU + w / 2) / (w + bL + bU)) * w - w ^ 2 / 2) / bU := by
  have hder : HasDerivAt (fun z ↦ w * ((bU + w / 2) / (w + bL + bU)) * bL + w * ((bU + w / 2) / (w + bL + bU)) * z - z ^ 2 / 2) _ w :=
    (((hasDerivAt_id' _).const_mul (w * ((bU + w / 2) / (w + bL + bU)))).const_add (w * ((bU + w / 2) / (w + bL + bU)) * bL)).fun_sub (((hasDerivAt_id' _).fun_pow 2).div_const 2)
  rw [hder.deriv]
  field_simp
  ring

end StepFlowGrowthTerraceWidthDisorder
